import Mathlib

/-!
# Order-parameter scaling under blocking and the Ising form of a hydrogen lattice gas

Near a fixed point of spin blocking, rescaling lengths by a factor b gives the order parameter the scaling law m(u) = b^(yh − dd)·m(b^yt·u) on the ordered side. Here u is the thermal deviation from the fixed point, yt and yh are the thermal and field exponents, dd is the dimension, lnb = ln b and lnu = ln|u|.

Hydrogen on Fe(110) is modelled as a lattice gas with occupations 0 or 1, nearest-neighbour repulsion ph and chemical potential muv. Each site has four neighbours, so each bond carries a quarter of the chemical-potential term of each of its two sites. Neighbouring sites lie on opposite sublattices, and their occupations are written (1 + sa)/2 and (1 − sb)/2 with spins sa, sb = ±1.
-/

open Real

namespace OrderParameterScalingUnderBlockingAnd

/-- For positive yt, yh and dd, the power law m = |u|^β with β = (dd − yh)/yt satisfies the logarithmic form of the scaling law: (yh − dd)·lnb + β·(yt·lnb + lnu) = β·lnu. -/
theorem order_parameter_power_law_satisfies_log_scaling (yt yh dd lnb lnu : ℝ) (hyt : 0 < yt) (hyh : 0 < yh) (hdd : 0 < dd) :
    (yh - dd) * lnb + (dd - yh) / yt * (yt * lnb + lnu) = (dd - yh) / yt * lnu := by
  field_simp
  ring

/-- The lattice-gas energy of one bond, including its share of the chemical-potential terms, equals an Ising coupling −(ph/4)·sa·sb plus a staggered-field term (ph − muv/2)·(sa − sb)/4 plus the constant (ph − muv)/4. -/
theorem lattice_gas_bond_energy_in_ising_form (sa sb ph muv : ℝ) :
    ph * (1 + sa) * (1 - sb) / 4 - muv / 4 * ((1 + sa) / 2 + (1 - sb) / 2) = (-ph) / 4 * sa * sb + (ph - muv / 2) * (sa - sb) / 4 + (ph - muv) / 4 := by
  ring

end OrderParameterScalingUnderBlockingAnd
